import Mathlib

/-!
# Hard-sphere collisions and mean free path in a dilute gas

Molecules of a dilute classical gas are hard spheres that exert forces only at contact. The gas is uniform and in equilibrium at one temperature T, with Maxwell-distributed velocities, uncorrelated binary collisions and the ideal gas law.

m1 and m2 are the masses of two molecules. Along one Cartesian axis, X is the component of their centre-of-mass velocity and Y that of their relative velocity v₁ − v₂. na and nb are the number densities of two labelled groups of molecules in a pure gas. For the mean free path in a two-species mixture, th is kT, with k the Boltzmann constant, pr is the total pressure, d is the molecular diameter, and y and 1 − y are the mole fractions of the two species.
-/

open Real

namespace HardSphereCollisionsAndMeanFree

/-- For motion along one axis, twice the kinetic energy of two molecules is the total mass times the squared centre-of-mass velocity plus the reduced mass m1·m2/(m1 + m2) times the squared relative velocity. -/
theorem kinetic_energy_splits_into_center_of_mass_and_relative_parts (m1 m2 X Y : ℝ) (hm1 : 0 < m1) (hm2 : 0 < m2) :
    m1 * (X + m2 * Y / (m1 + m2)) ^ 2 + m2 * (X - m1 * Y / (m1 + m2)) ^ 2 = (m1 + m2) * X ^ 2 + m1 * m2 / (m1 + m2) * Y ^ 2 := by
  field_simp
  ring

/-- When a pure gas is split into two labelled groups, the density factors for collisions within each group and between the groups add up to half the square of the total density, the factor for the unlabelled gas. -/
theorem collision_density_factors_of_labelled_groups_add_to_pure_gas (na nb : ℝ) (hna : 0 < na) (hnb : 0 < nb) :
    na ^ 2 / 2 + nb ^ 2 / 2 + na * nb = (na + nb) ^ 2 / 2 := by
  ring

/-- If both species have the same mass and diameter, the mixture formula for the mean free path gives the pure-gas expression kT/(√2 πd²p), where p is the total pressure, whatever the mole fractions. -/
theorem mixture_mean_free_path_of_identical_spheres_eq_pure_gas (m1 th d pr y : ℝ) (hm1 : 0 < m1) (hth : 0 < th) (hd : 0 < d) (hpr : 0 < pr) (hy : 0 < y)
    (hne : y * pr / th * π * d ^ 2 * √(1 + m1 / m1) + (1 - y) * pr / th * π * d ^ 2 * √(1 + m1 / m1) ≠ 0) :
    1 / (y * pr / th * π * d ^ 2 * √(1 + m1 / m1) + (1 - y) * pr / th * π * d ^ 2 * √(1 + m1 / m1)) = th / (√2 * π * d ^ 2 * pr) := by
  field_simp
  ring

end HardSphereCollisionsAndMeanFree
